import Mathlib

/-!
# Weight variance of unbranched walkers for harmonic oscillators

Walkers guided by a trial function Ψ move in imaginary time t without branching, carrying weights W = exp(−∫EL ds) (atomic units). For the potential w²x²/2 and Ψ ∝ exp(−a·x²/2), the following expressions are taken as given: the local energy EL, its mean Ebar over Ψ², its fluctuation dl, and the potential VT = Ψ″/(2Ψ) of the walk's Hamiltonian. The moment ⟨Wˡ⟩ is governed by the potential VT+l·EL, with frequency Om, where Om² = a²+l(w²−a²). In it Ψ evolves into a Gaussian ∝ exp(−b·x²/2) with b = (dyy/dt)/yy, and ⟨Wˡ⟩ = exp(−(l−1)a·t/2)/√Dfun. For a² < 2w², the long-time exponential growth rate of ⟨W²⟩/⟨W⟩² is g = (a/2)(2√(1+eta)−1−√(1+2·eta)), where eta = (w²−a²)/a².

In the last theorem, for a harmonic model of H₂, x and z are the two electrons' coordinates along one axis; w and w2 are the centre-of-mass and relative-motion frequencies.
-/

open Real

namespace WeightVarianceOfUnbranchedWalkersFor

/-- The potential VT + l·EL is harmonic, with squared frequency a² + l(w² − a²), plus the constant (l − 1)a/2. -/
theorem moment_potential_is_shifted_harmonic (x a w l EL VT : ℝ) (ha : 0 < a) (hw : 0 < w) (hl : 0 < l)
    (eEL : EL = a / 2 + (w ^ 2 - a ^ 2) * x ^ 2 / 2) (eVT : VT = a ^ 2 * x ^ 2 / 2 - a / 2) :
    VT + l * EL = (a ^ 2 + l * (w ^ 2 - a ^ 2)) * x ^ 2 / 2 + (l - 1) * a / 2 := by
  subst eVT eEL
  ring

/-- The local energy minus the variational energy Ebar = a/4 + w²/(4a) equals dl = ((w² − a²)/2)(x² − 1/(2a)). -/
theorem local_energy_minus_variational_energy (x a w EL Ebar dl : ℝ) (ha : 0 < a) (hw : 0 < w)
    (eEL : EL = a / 2 + (w ^ 2 - a ^ 2) * x ^ 2 / 2) (eEbar : Ebar = a / 4 + w ^ 2 / (4 * a))
    (edl : dl = (w ^ 2 - a ^ 2) / 2 * (x ^ 2 - 1 / (2 * a))) :
    EL - Ebar = dl := by
  subst edl eEbar eEL
  field_simp
  ring

/-- At fixed a, the derivative of the growth rate g with respect to eta vanishes at eta = 0, where the trial function is the ground state. -/
theorem growth_rate_has_no_linear_term_in_eta (a : ℝ) (ha : 0 < a) :
    deriv (fun eta ↦ a / 2 * (2 * √(1 + eta) - 1 - √(1 + 2 * eta))) 0 + a = a := by
  have hder : HasDerivAt (fun eta ↦ a / 2 * (2 * √(1 + eta) - 1 - √(1 + 2 * eta))) _ 0 :=
    ((((((hasDerivAt_id' _).const_add 1).sqrt (by positivity)).const_mul 2).sub_const 1).fun_sub ((((hasDerivAt_id' _).const_mul 2).const_add 1).sqrt (by positivity))).const_mul (a / 2)
  rw [hder.deriv]
  ring

/-- For yy = cosh(Om·t) + (a/Om)·sinh(Om·t), the combination (a·yy + dyy/dt)/(2a) equals Dfun = cosh(Om·t) + ((a² + Om²)/(2a·Om))·sinh(Om·t), the expression under the square root in the moment of the weight. -/
theorem moment_bracket_from_gaussian_width_function (a t Om Dfun yy : ℝ) (ha : 0 < a) (ht : 0 < t) (hOm : 0 < Om)
    (eDfun : Dfun = cosh (Om * t) + (a ^ 2 + Om ^ 2) / (2 * a * Om) * sinh (Om * t))
    (eyy : yy = cosh (Om * t) + a / Om * sinh (Om * t)) :
    (a * yy + deriv (fun t ↦ cosh (Om * t) + a / Om * sinh (Om * t)) t) / (2 * a) = Dfun := by
  subst eyy eDfun
  have hder : HasDerivAt (fun t ↦ cosh (Om * t) + a / Om * sinh (Om * t)) _ t :=
    ((hasDerivAt_id' _).const_mul Om).cosh.fun_add (((hasDerivAt_id' _).const_mul Om).sinh.const_mul (a / Om))
  rw [hder.deriv]
  field_simp
  ring

/-- Along one axis, the potential of two electrons in a harmonic well of frequency w with the harmonic repulsion −(w² − w2²)(x − z)²/4 is the sum of two oscillator potentials: one of frequency w in (x + z)/√2 and one of frequency w2 in (x − z)/√2. -/
theorem two_electron_potential_separates_into_normal_modes (x z w w2 : ℝ) (hw : 0 < w) (hw2 : 0 < w2) :
    w ^ 2 * (x ^ 2 + z ^ 2) / 2 - (w ^ 2 - w2 ^ 2) * (x - z) ^ 2 / 4 = w ^ 2 * ((x + z) / √2) ^ 2 / 2 + w2 ^ 2 * ((x - z) / √2) ^ 2 / 2 := by
  field_simp
  rw [Real.sq_sqrt (by positivity)]
  ring

end WeightVarianceOfUnbranchedWalkersFor
